import Mathlib

/-!
# Elastic constants from the debonding of a via on heating and cooling

A long cylindrical via of radius a sits in an infinite matrix; both are linear elastic with Young's modulus Ey and Poisson's ratio nu. The free thermal strain of the via minus that of the matrix is ee on heating and −ee on cooling. Strains are measured from the freely expanded matrix, and tension is positive.

On heating, the bonded via has wall pressure pb, axial stress szb and elastic energy Uvia per unit length. The debonded via touches the wall without friction at pressure q and has no axial stress.

The energy release rate of a long debond along the wall is gcs or x on cooling (open faces) and ghs or y on heating (faces in contact). The rise of the via top per unit debond length on heating is tt. The Young's modulus inferred from x, y, tt and a is f = 16(x − y)y²/(a·tt²·x²).
-/

open Real

namespace ElasticConstantsFromTheDebondingOf

/-- On heating, the wall pressure Ey·ee/(2(1 − nu)) and an axial stress of −2 times that pressure give the bonded via zero axial strain relative to the freely expanded matrix. -/
theorem bonded_via_axial_strain_relative_to_free_matrix_eq_zero (Ey ee nu pb szb : ℝ) (hEy : 0 < Ey) (hee : 0 < ee) (hnu : 0 < nu)
    (hne : 2 * (1 - nu) ≠ 0) (epb : pb = Ey * ee / (2 * (1 - nu))) (eszb : szb = (-2) * pb) :
    (szb + 2 * nu * pb) / Ey + ee = 0 := by
  subst eszb epb
  grind

/-- With the same wall pressure and axial stress, the hoop strain of the bonded via equals that of the matrix at the wall. -/
theorem bonded_via_hoop_strain_eq_matrix_hoop_strain (Ey ee nu pb szb : ℝ) (hEy : 0 < Ey) (hee : 0 < ee) (hnu : 0 < nu)
    (hne : 2 * (1 - nu) ≠ 0) (epb : pb = Ey * ee / (2 * (1 - nu))) (eszb : szb = (-2) * pb) :
    ((-(1 - nu)) * pb - nu * szb) / Ey + ee = (1 + nu) * pb / Ey := by
  subst eszb epb
  grind

/-- For the debonded via on heating, the contact pressure Ey·ee/2 makes the hoop strains of via and matrix equal at the wall. -/
theorem contact_via_hoop_strain_eq_matrix_hoop_strain (Ey ee nu q : ℝ) (hEy : 0 < Ey) (hee : 0 < ee) (hnu : 0 < nu) (eq : q = Ey * ee / 2) :
    (-(1 - nu)) * q / Ey + ee = (1 + nu) * q / Ey := by
  subst eq
  field_simp
  ring

/-- The elastic energy per unit length of the bonded via, computed from its radial, hoop and axial stresses, is πa²(3 − 5nu)pb²/Ey. -/
theorem bonded_via_elastic_energy_per_length (a Ey ee nu pb szb Uvia : ℝ) (ha : 0 < a) (hEy : 0 < Ey) (hee : 0 < ee) (hnu : 0 < nu)
    (hne : 2 * (1 - nu) ≠ 0) (epb : pb = Ey * ee / (2 * (1 - nu))) (eszb : szb = (-2) * pb)
    (eUvia : Uvia = π * a ^ 2 * (2 * pb ^ 2 + szb ^ 2 - 2 * nu * (pb ^ 2 - 2 * pb * szb)) / (2 * Ey)) :
    Uvia = π * a ^ 2 * (3 - 5 * nu) * pb ^ 2 / Ey := by
  subst eUvia eszb epb
  ring

/-- On heating, the debonded via under the contact pressure Ey·ee/2 has the axial strain (1 + nu)ee relative to the freely expanded matrix. -/
theorem contact_via_axial_strain_relative_to_free_matrix (Ey ee nu q : ℝ) (hEy : 0 < Ey) (hee : 0 < ee) (hnu : 0 < nu) (eq : q = Ey * ee / 2) :
    ee + 2 * nu * q / Ey = (1 + nu) * ee := by
  subst eq
  field_simp

/-- Poisson's ratio equals twice the ratio of the energy release rate on heating to that on cooling, minus one. -/
theorem poisson_ratio_from_energy_release_rates (a Ey ee nu gcs ghs : ℝ) (ha : 0 < a) (hEy : 0 < Ey) (hee : 0 < ee) (hnu : 0 < nu)
    (hne : 2 * (1 - nu) ≠ 0) (hne1 : 4 * (1 - nu) ≠ 0) (hne2 : gcs ≠ 0)
    (egcs : gcs = a * Ey * ee ^ 2 / (2 * (1 - nu)))
    (eghs : ghs = a * Ey * ee ^ 2 * (1 + nu) / (4 * (1 - nu))) :
    2 * ghs / gcs - 1 = nu := by
  subst eghs egcs
  grind

/-- Young's modulus equals 16(gcs − ghs)ghs²/(a·t²·gcs²), where t = (1 + nu)ee is the rise of the via top per unit debond length on heating. -/
theorem young_modulus_from_energy_release_rates_and_rise (a Ey ee nu gcs ghs : ℝ) (ha : 0 < a) (hEy : 0 < Ey) (hee : 0 < ee) (hnu : 0 < nu)
    (hne : 2 * (1 - nu) ≠ 0) (hne1 : 4 * (1 - nu) ≠ 0)
    (hne2 : a * ((1 + nu) * ee) ^ 2 * gcs ^ 2 ≠ 0)
    (egcs : gcs = a * Ey * ee ^ 2 / (2 * (1 - nu)))
    (eghs : ghs = a * Ey * ee ^ 2 * (1 + nu) / (4 * (1 - nu))) :
    16 * (gcs - ghs) * ghs ^ 2 / (a * ((1 + nu) * ee) ^ 2 * gcs ^ 2) = Ey := by
  subst eghs egcs
  grind

/-- The derivative of the inferred Poisson's ratio 2y/x − 1 with respect to the heating release rate y, multiplied by y, is 2y/x. -/
theorem poisson_ratio_change_per_relative_change_of_heating_rate (x y : ℝ) (hx : 0 < x) (hy : 0 < y) :
    y * deriv (fun y ↦ 2 * y / x - 1) y = 2 * y / x := by
  have hder : HasDerivAt (fun y ↦ 2 * y / x - 1) _ y :=
    (((hasDerivAt_id' _).const_mul 2).div_const x).sub_const 1
  rw [hder.deriv]
  ring

/-- The derivative of the inferred Poisson's ratio 2y/x − 1 with respect to the cooling release rate x, multiplied by x, is −2y/x. -/
theorem poisson_ratio_change_per_relative_change_of_cooling_rate (x y : ℝ) (hx : 0 < x) (hy : 0 < y) :
    x * deriv (fun x ↦ 2 * y / x - 1) x = (-2) * y / x := by
  have hder : HasDerivAt (fun x ↦ 2 * y / x - 1) _ x :=
    ((hasDerivAt_const _ (2 * y)).fun_div (hasDerivAt_id' _) (by positivity)).sub_const 1
  rw [hder.deriv]
  field_simp
  ring

/-- To first order, the relative change of the inferred Young's modulus is −2 times the relative change of the rise tt, with both release rates and the radius held fixed. -/
theorem young_modulus_relative_change_per_relative_change_of_rise (a x y tt f : ℝ) (ha : 0 < a) (hx : 0 < x) (hy : 0 < y) (htt : 0 < tt) (hne : f ≠ 0)
    (ef : f = 16 * (x - y) * y ^ 2 / (a * tt ^ 2 * x ^ 2)) :
    tt * deriv (fun tt ↦ 16 * (x - y) * y ^ 2 / (a * tt ^ 2 * x ^ 2)) tt / f = -2 := by
  subst ef
  have hder : HasDerivAt (fun tt ↦ 16 * (x - y) * y ^ 2 / (a * tt ^ 2 * x ^ 2)) _ tt :=
    (hasDerivAt_const _ (16 * (x - y) * y ^ 2)).fun_div ((((hasDerivAt_id' _).fun_pow 2).const_mul a).mul_const (x ^ 2)) (by positivity)
  rw [hder.deriv]
  grind

/-- To first order, the relative change of the inferred Young's modulus is (1 − 3nu)/(1 − nu) times the relative change of the heating release rate, with the cooling release rate, the rise and the radius held fixed. This is evaluated where the heating release rate equals x(1 + nu)/2. -/
theorem young_modulus_relative_change_per_relative_change_of_heating_rate (a x tt nu : ℝ) (ha : 0 < a) (hx : 0 < x) (htt : 0 < tt) (hnu : 0 < nu)
    (hne : 16 * (x - x * (1 + nu) / 2) * (x * (1 + nu) / 2) ^ 2 / (a * tt ^ 2 * x ^ 2) ≠ 0)
    (hne1 : 1 - nu ≠ 0) :
    x * (1 + nu) / 2 * deriv (fun y ↦ 16 * (x - y) * y ^ 2 / (a * tt ^ 2 * x ^ 2)) (x * (1 + nu) / 2) / (16 * (x - x * (1 + nu) / 2) * (x * (1 + nu) / 2) ^ 2 / (a * tt ^ 2 * x ^ 2)) = (1 - 3 * nu) / (1 - nu) := by
  have hder : HasDerivAt (fun y ↦ 16 * (x - y) * y ^ 2 / (a * tt ^ 2 * x ^ 2)) _ (x * (1 + nu) / 2) :=
    ((((hasDerivAt_id' _).const_sub x).const_mul 16).fun_mul ((hasDerivAt_id' _).fun_pow 2)).div_const (a * tt ^ 2 * x ^ 2)
  rw [hder.deriv]
  grind

end ElasticConstantsFromTheDebondingOf
